import Mathlib

/-!
# Hydrolysis of a glass during polishing: bond survival and the inferred rate constant

A glass surface recedes at constant speed V during polishing; x is depth below it. Mobile water, with constant diffusivity D and surface concentration Cs, hydrolyses Si–O–Si bonds with rate constant k, without recondensation. In the steady state the water concentration C and the intact bond fraction S obey V dS/dx = kCS. Assuming that the reaction consumes little water, C = Cs exp(−x/L), with decay length L = D/V. Cx is this concentration at depth x, and Sx is the value there of the profile exp(−(k Cs D/V²) exp(−Vx/D)). With s0 the intact fraction at the surface, the rate constant inferred from V, L, Cs and s0 is kinv = (−ln s0) V/(Cs L), where ln is written log. Its partial derivatives in these four variables, divided by kinv, are the coefficients for first-order propagation of errors into its relative error.
-/

open Real

namespace HydrolysisOfAGlassDuringPolishing

/-- With the water concentration Cx = Cs exp(−Vx/D), the profile S = exp(−(k Cs D/V²) exp(−Vx/D)) satisfies V dS/dx = k Cx Sx at every depth x > 0. -/
theorem intact_fraction_profile_solves_steady_hydrolysis_equation (x D V k Cs Cx Sx : ℝ) (hx : 0 < x) (hD : 0 < D) (hV : 0 < V) (hk : 0 < k) (hCs : 0 < Cs)
    (eCx : Cx = Cs * exp ((-V) * x / D))
    (eSx : Sx = exp ((-(k * Cs * D / V ^ 2)) * exp ((-V) * x / D))) :
    V * deriv (fun x ↦ exp ((-(k * Cs * D / V ^ 2)) * exp ((-V) * x / D))) x = k * Cx * Sx := by
  subst eSx eCx
  have hder : HasDerivAt (fun x ↦ exp ((-(k * Cs * D / V ^ 2)) * exp ((-V) * x / D))) _ x :=
    ((((hasDerivAt_id' _).const_mul (-V)).div_const D).exp.const_mul (-(k * Cs * D / V ^ 2))).exp
  rw [hder.deriv]
  field_simp

/-- At the surface, x = 0, the profile of the intact bond fraction takes the value exp(−k Cs D/V²). -/
theorem intact_fraction_at_surface (D V k Cs : ℝ) (hD : 0 < D) (hV : 0 < V) (hk : 0 < k) (hCs : 0 < Cs) :
    exp ((-(k * Cs * D / V ^ 2)) * exp ((-V) * 0 / D)) = exp ((-k) * Cs * D / V ^ 2) := by
  simp
  ring

/-- At fixed L, Cs and s0, the derivative of the inferred rate constant kinv with respect to the speed V, divided by kinv ≠ 0, is 1/V. -/
theorem rate_constant_relative_sensitivity_to_speed (V Cs L s0 kinv : ℝ) (hV : 0 < V) (hCs : 0 < Cs) (hL : 0 < L) (hs0 : 0 < s0)
    (hne : kinv ≠ 0) (ekinv : kinv = (-log s0) * V / (Cs * L)) :
    deriv (fun V ↦ (-log s0) * V / (Cs * L)) V / kinv = 1 / V := by
  subst ekinv
  have hder : HasDerivAt (fun V ↦ (-log s0) * V / (Cs * L)) _ V :=
    ((hasDerivAt_id' _).const_mul (-log s0)).div_const (Cs * L)
  rw [hder.deriv]
  grind

/-- At fixed V, Cs and s0, the derivative of the inferred rate constant kinv with respect to the water decay length L, divided by kinv ≠ 0, is −1/L. -/
theorem rate_constant_relative_sensitivity_to_decay_length (V Cs L s0 kinv : ℝ) (hV : 0 < V) (hCs : 0 < Cs) (hL : 0 < L) (hs0 : 0 < s0)
    (hne : kinv ≠ 0) (ekinv : kinv = (-log s0) * V / (Cs * L)) :
    deriv (fun L ↦ (-log s0) * V / (Cs * L)) L / kinv = (-1) / L := by
  subst ekinv
  have hder : HasDerivAt (fun L ↦ (-log s0) * V / (Cs * L)) _ L :=
    (hasDerivAt_const _ ((-log s0) * V)).fun_div ((hasDerivAt_id' _).const_mul Cs) (by positivity)
  rw [hder.deriv]
  grind

/-- At fixed V, L and s0, the derivative of the inferred rate constant kinv with respect to the surface water concentration Cs, divided by kinv ≠ 0, is −1/Cs. -/
theorem rate_constant_relative_sensitivity_to_surface_concentration (V Cs L s0 kinv : ℝ) (hV : 0 < V) (hCs : 0 < Cs) (hL : 0 < L) (hs0 : 0 < s0)
    (hne : kinv ≠ 0) (ekinv : kinv = (-log s0) * V / (Cs * L)) :
    deriv (fun Cs ↦ (-log s0) * V / (Cs * L)) Cs / kinv = (-1) / Cs := by
  subst ekinv
  have hder : HasDerivAt (fun Cs ↦ (-log s0) * V / (Cs * L)) _ Cs :=
    (hasDerivAt_const _ ((-log s0) * V)).fun_div ((hasDerivAt_id' _).mul_const L) (by positivity)
  rw [hder.deriv]
  grind

/-- At fixed V, L and Cs, the derivative of the inferred rate constant kinv with respect to the intact fraction s0 at the surface, divided by kinv ≠ 0, is −1/(A s0), where A = −ln s0. -/
theorem rate_constant_relative_sensitivity_to_surviving_fraction (V Cs L s0 kinv : ℝ) (hV : 0 < V) (hCs : 0 < Cs) (hL : 0 < L) (hs0 : 0 < s0)
    (hne : kinv ≠ 0) (hne1 : (-log s0) * s0 ≠ 0) (ekinv : kinv = (-log s0) * V / (Cs * L)) :
    deriv (fun s0 ↦ (-log s0) * V / (Cs * L)) s0 / kinv = (-1) / ((-log s0) * s0) := by
  subst ekinv
  have hder : HasDerivAt (fun s0 ↦ (-log s0) * V / (Cs * L)) _ s0 :=
    (((hasDerivAt_id' _).log (by positivity)).fun_neg.mul_const V).div_const (Cs * L)
  rw [hder.deriv]
  field_simp

end HydrolysisOfAGlassDuringPolishing
